import Mathlib

/-!
# Phase boundaries of water on an oxide surface

An oxide surface carries phases with different amounts of water. Phases 1, 2 and k have free energies per area g1, g2 and gk, relative to the clean surface and free water molecules. Phases 1 and 2 hold n1 and n2 molecules per area, phase k holds (1 − lm)·n1 + lm·n2. At the chemical potential dm of water, a phase with free energy g and n molecules per area has the surface free energy g − n·dm.

Per surface cell, an intermediate phase with sx molecules has energy ex, the full layer with one molecule e1, and the clean surface zero. Two phases coexist where dm equals their energy difference divided by their coverage difference.

For a boundary at dm = −B with B > 0, t = kT/B is the reduced temperature. With an ideal vapour of classical rotors, the boundary pressure is P(T)·exp(−B/kT) with P ∝ T⁴, or t⁴·exp(−1/t) in units of P(B/k).
-/

open Real

namespace PhaseBoundariesOfWaterOnAn

/-- The surface free energy of phase k differs from the weighted mean of those of phases 1 and 2 by exactly as much as gk differs from the chord between g1 and g2. The chemical potential of water cancels. -/
theorem surface_free_energy_offset_eq_chord_offset (g1 g2 gk n1 n2 lm dm : ℝ) :
    gk - ((1 - lm) * n1 + lm * n2) * dm - (1 - lm) * (g1 - n1 * dm) - lm * (g2 - n2 * dm) = gk - (1 - lm) * g1 - lm * g2 := by
  ring

/-- The chemical potential at the intermediate–full boundary minus that at the clean–intermediate boundary equals the depth of the intermediate phase below the clean–full chord, sx·e1 − ex, divided by sx·(1 − sx). -/
theorem intermediate_phase_window_width (sx e1 ex : ℝ) (hsx : 0 < sx) (hne : 1 - sx ≠ 0) (hne1 : sx * (1 - sx) ≠ 0) :
    (e1 - ex) / (1 - sx) - ex / sx = (sx * e1 - ex) / (sx * (1 - sx)) := by
  field_simp
  ring

/-- The logarithmic slope of the reduced boundary pressure t⁴·exp(−1/t) with respect to the reduced temperature t is 4 + 1/t. -/
theorem reduced_boundary_pressure_log_slope (t : ℝ) (ht : 0 < t) :
    t * deriv (fun t ↦ log (t ^ 4 * exp ((-1) / t))) t = 4 + 1 / t := by
  have hder : HasDerivAt (fun t ↦ log (t ^ 4 * exp ((-1) / t))) _ t :=
    (((hasDerivAt_id' _).fun_pow 4).fun_mul ((hasDerivAt_const _ (-1)).fun_div (hasDerivAt_id' _) (by positivity)).exp).log (by positivity)
  rw [hder.deriv]
  field_simp
  ring

end PhaseBoundariesOfWaterOnAn
